import Mathlib

/-!
# Slope of the photon correlation of a driven quantum dot

An InGaAs quantum dot is modelled as two states, empty and with one exciton. A resonant laser drives it with Rabi frequency Ω (an angular frequency), and radiative decay is the only dissipation. The evolution is Markovian, the dot is in its stationary state before the first click, and laser light is excluded from detection. The function differentiated in each theorem is the normalized photon pair correlation g⁽²⁾ of this model, entered in its solved form.

G is the radiative decay rate of the exciton, t the delay between the two photons, and W2 the square Ω². For Ω > G/4, m = √(Ω² − G²/16) is the angular frequency of the oscillation in g⁽²⁾. For 0 < Ω < G/4, k = √(G²/16 − Ω²) is the rate in the hyperbolic functions that replace the oscillation.
-/

open Real

namespace SlopeOfThePhotonCorrelationOf

/-- For a drive with Ω > G/4, the derivative of g⁽²⁾ with respect to the delay is (Ω² + G²/2)/m times the decaying exponential exp(−3Gt/4) times sin(mt). -/
theorem g2_slope_oscillatory (G t m W2 : ℝ) (hG : 0 < G) (ht : 0 < t) (hm : 0 < m) (eW2 : W2 = m ^ 2 + G ^ 2 / 16) :
    deriv (fun t ↦ 1 - exp ((-3) * G * t / 4) * (cos (m * t) + 3 * G / (4 * m) * sin (m * t))) t = (W2 + G ^ 2 / 2) / m * exp ((-3) * G * t / 4) * sin (m * t) := by
  subst eW2
  have hder : HasDerivAt (fun t ↦ 1 - exp ((-3) * G * t / 4) * (cos (m * t) + 3 * G / (4 * m) * sin (m * t))) _ t :=
    ((((hasDerivAt_id' _).const_mul ((-3) * G)).div_const 4).exp.fun_mul (((hasDerivAt_id' _).const_mul m).cos.fun_add (((hasDerivAt_id' _).const_mul m).sin.const_mul (3 * G / (4 * m))))).const_sub 1
  rw [hder.deriv]
  field_simp
  ring

/-- For the hyperbolic form of g⁽²⁾, which belongs to a drive with 0 < Ω < G/4, the derivative with respect to the delay is (9G²/16 − k²)/k times exp(−3Gt/4) times sinh(kt). -/
theorem g2_slope_overdamped (G t k : ℝ) (hG : 0 < G) (ht : 0 < t) (hk : 0 < k) :
    deriv (fun t ↦ 1 - exp ((-3) * G * t / 4) * (cosh (k * t) + 3 * G / (4 * k) * sinh (k * t))) t = (9 * G ^ 2 / 16 - k ^ 2) / k * exp ((-3) * G * t / 4) * sinh (k * t) := by
  have hder : HasDerivAt (fun t ↦ 1 - exp ((-3) * G * t / 4) * (cosh (k * t) + 3 * G / (4 * k) * sinh (k * t))) _ t :=
    ((((hasDerivAt_id' _).const_mul ((-3) * G)).div_const 4).exp.fun_mul (((hasDerivAt_id' _).const_mul k).cosh.fun_add (((hasDerivAt_id' _).const_mul k).sinh.const_mul (3 * G / (4 * k))))).const_sub 1
  rw [hder.deriv]
  field_simp
  ring

end SlopeOfThePhotonCorrelationOf
